import Mathlib

/-!
# A scanning micromirror: focal-plane phase and angular dependence near the spot centre

A flat scanning mirror reflects a scalar monochromatic plane wave of wavenumber k.

In the first theorem an ideal thin lens of focal length fl follows the mirror; x and X are scan-plane coordinates across the lens and its back focal plane. Paraxially, the lens adds the phase −k·x²/(2·fl), and Fresnel propagation to the focal plane adds k·(X − x)²/(2·fl).

The second theorem concerns the far field. Here ga is the angle of incidence on the untilted mirror, al the mechanical tilt, ga + al the angle of incidence on the tilted mirror, and x the observation angle measured in the scan plane from the spot centre, all in radians. The wavelet from coordinate ξ on the mirror face, measured across the tilt axis, carries the phase factor exp(−iqξ), where q/k = sin(ga + al + x) − sin(ga + al).
-/

open Real

namespace AScanningMicromirrorFocalPlanePhase

/-- For positive focal length fl, the sum of the lens phase and the Fresnel propagation phase, divided by k, equals X²/(2·fl) − x·X/fl: a term independent of the lens coordinate x and a term linear in x. -/
theorem lens_plus_fresnel_phase_over_k_is_affine_in_lens_coordinate (x X fl : ℝ) (hfl : 0 < fl) :
    ((X - x) ^ 2 - x ^ 2) / (2 * fl) = X ^ 2 / (2 * fl) - x * X / fl := by
  ring

/-- The derivative of q/k = sin(ga + al + x) − sin(ga + al) with respect to the observation angle x, at the spot centre x = 0, equals cos(ga + al), the cosine of the angle of incidence on the tilted mirror. -/
theorem deriv_q_over_k_at_spot_centre_eq_cos_incidence (al ga : ℝ) :
    deriv (fun x ↦ sin (ga + al + x) - sin (ga + al)) 0 = cos (ga + al) := by
  have hder : HasDerivAt (fun x ↦ sin (ga + al + x) - sin (ga + al)) _ 0 :=
    ((hasDerivAt_id' _).const_add (ga + al)).sin.sub_const (sin (ga + al))
  rw [hder.deriv]
  ring

end AScanningMicromirrorFocalPlanePhase
